import Mathlib

/-!
# Ion speed and net charge in a plasma sheath with cold ions

A steady, planar sheath lies between a plasma and a negative wall. The ions are cold and singly charged, enter at the sheath edge with speed u_s, and undergo no collisions, creation or loss in the sheath. The electrons are isothermal and follow the Boltzmann relation. At the edge the potential φ is zero and both densities equal n_s.

The variable y is −φ/Tₑ, where Tₑ is the electron temperature in volts. The parameter kk is M·u_s²/(e·Tₑ), with ion mass M and elementary charge e. Energy conservation gives √(1 + 2y/kk) as the ion speed divided by u_s, and constant ion flux gives its reciprocal as the ion density divided by n_s. The electron density divided by n_s is exp(−y).
-/

open Real

namespace IonSpeedAndNetChargeIn

/-- At a point in the sheath with y > 0, the ion speed in units of its entry speed, multiplied by its own derivative with respect to y and by kk, equals 1. -/
theorem scaled_ion_speed_mul_deriv_eq_one (y kk : ℝ) (hy : 0 < y) (hkk : 0 < kk) :
    kk * √(1 + 2 * y / kk) * deriv (fun y ↦ √(1 + 2 * y / kk)) y = 1 := by
  have hder : HasDerivAt (fun y ↦ √(1 + 2 * y / kk)) _ y :=
    ((((hasDerivAt_id' _).const_mul 2).div_const kk).const_add 1).sqrt (by positivity)
  rw [hder.deriv]
  field_simp

/-- At the sheath edge, y = 0, the derivative with respect to y of the net charge density divided by e·n_s is 1 − 1/kk. -/
theorem net_charge_slope_at_sheath_edge (kk : ℝ) (hkk : 0 < kk) (hne : √(1 + 2 * 0 / kk) ≠ 0) :
    deriv (fun y ↦ 1 / √(1 + 2 * y / kk) - exp (-y)) 0 = 1 - 1 / kk := by
  have hder : HasDerivAt (fun y ↦ 1 / √(1 + 2 * y / kk) - exp (-y)) _ 0 :=
    ((hasDerivAt_const _ 1).fun_div (((((hasDerivAt_id' _).const_mul 2).div_const kk).const_add 1).sqrt (by positivity)) (by positivity)).fun_sub (hasDerivAt_id' _).fun_neg.exp
  rw [hder.deriv]
  simp
  ring

end IonSpeedAndNetChargeIn
